import Mathlib

/-!
# The Araki–Sucher term and the Bethe logarithm in the mα⁵ shift of triplet levels of B³⁺

Consider the 2³S or 2³P centroid of B³⁺, with an infinitely heavy point nucleus of charge zz (5 for boron). The Araki–Sucher formula for a triplet is assumed: the order-mα⁵ shift, in units of α³ hartree, is (4·zz/3)(aa − ll)·D − 7X/(6π). Here α is the fine-structure constant, aa = 19/30 − 2 ln α, ll is the Bethe logarithm, D is the electron density at the nucleus, and X = ⟨r₁₂⁻³⟩, with r₁₂ the interelectronic distance in bohr. The last term is the Araki–Sucher term.

Each state is modelled as an antisymmetrised product of hydrogenic orbitals with one effective charge z. Then D = nn·z³/π and X = qq·z³, where nn is 9/8 for S and 1 for P, and qq is ⟨r₁₂⁻³⟩ at unit effective charge. The factor w scales the Araki–Sucher term (nominally w = 1), and t is an increment of w. All variables are positive.
-/

open Real

namespace TheArakiSucherTermAndThe

/-- The model's shift equals (4·zz/3)·D·(aa − ll − b), with D = nn·z³/π and b = 7·qq/(8·zz·nn). The Araki–Sucher term thus acts as an addition b to the Bethe logarithm, independent of the effective charge z. -/
theorem araki_sucher_term_acts_as_addition_to_bethe_logarithm (z aa ll nn qq zz : ℝ) (hz : 0 < z) (haa : 0 < aa) (hll : 0 < ll) (hnn : 0 < nn)
    (hqq : 0 < qq) (hzz : 0 < zz) :
    4 * zz / 3 * (aa - ll) * nn * z ^ 3 / π - 7 / (6 * π) * qq * z ^ 3 = 4 * zz / 3 * (nn * z ^ 3 / π) * (aa - ll - 7 * qq / (8 * zz * nn)) := by
  field_simp
  ring

/-- Raising the strength of the Araki–Sucher term from w to w + t while lowering the Bethe logarithm by t·7·qq/(8·zz·nn) leaves the model's shift of the level unchanged. -/
theorem shift_unchanged_when_bethe_logarithm_offsets_araki_sucher_strength (w z t aa ll nn qq zz : ℝ) (hw : 0 < w) (hz : 0 < z) (ht : 0 < t) (haa : 0 < aa)
    (hll : 0 < ll) (hnn : 0 < nn) (hqq : 0 < qq) (hzz : 0 < zz) :
    4 * zz / 3 * (aa - (ll - t * 7 * qq / (8 * zz * nn))) * nn * z ^ 3 / π - (w + t) * 7 / (6 * π) * qq * z ^ 3 = 4 * zz / 3 * (aa - ll) * nn * z ^ 3 / π - w * 7 / (6 * π) * qq * z ^ 3 := by
  field_simp
  ring

end TheArakiSucherTermAndThe
